import Mathlib

/-!
# The triangular well: WKB terms and the Airy phase near its saddle

An electron of mass m and energy E moves in the potential Fx (x > 0) of a constant force of magnitude F. With ℓ = (ħ²/(2mF))^(1/3), the variable z = (x − E/F)/ℓ is the dimensionless displacement from the classical turning point, and the Schrödinger equation reads ψ″ = zψ. Primes denote d/dz.

In the forbidden region z > 0, the logarithmic derivative y = ψ′/ψ obeys y′ + y² = z. The WKB series y = y₀ + y₁ + y₂ + … is found order by order, with y₀ = −√z for the decaying wave.

In the allowed region, s = −z > 0. There the decaying solution is the Airy integral of exp[i(k³/3 − sk)] over k, where ħk/ℓ is the momentum. The phase is stationary at k = ±√s, and q = k − √s, here real, is the offset from the positive saddle.
-/

open Real

namespace TheTriangularWellWkbTermsAnd

/-- For z > 0, the WKB terms y₀ = −√z and y₁ = −1/(4z) satisfy the first-order equation 2y₀y₁ = −y₀′. -/
theorem wkb_first_order_term_satisfies_recursion (z : ℝ) (hz : 0 < z) :
    2 * (-√z) * ((-1) / (4 * z)) = -deriv (fun z ↦ -√z) z := by
  have hder : HasDerivAt (fun z ↦ -√z) _ z :=
    ((hasDerivAt_id' _).sqrt (by positivity)).fun_neg
  rw [hder.deriv]
  field_simp
  rw [Real.sq_sqrt (by positivity)]
  ring

/-- For z > 0, the WKB term y₂ = 5/(32z^(5/2)) satisfies the second-order equation 2y₀y₂ = −y₁′ − y₁², with y₀ = −√z and y₁ = −1/(4z). -/
theorem wkb_second_order_term_satisfies_recursion (z : ℝ) (hz : 0 < z) :
    2 * (-√z) * (5 / (32 * (√z) ^ 5)) = (-deriv (fun z ↦ (-1) / (4 * z)) z) - (1 / (4 * z)) ^ 2 := by
  have hder : HasDerivAt (fun z ↦ (-1) / (4 * z)) _ z :=
    (hasDerivAt_const _ (-1)).fun_div ((hasDerivAt_id' _).const_mul 4) (by positivity)
  rw [hder.deriv]
  grind

/-- For z > 0, the WKB term y₃ = −15/(64z⁴) satisfies the third-order equation 2y₀y₃ = −y₂′ − 2y₁y₂, with y₀ = −√z, y₁ = −1/(4z) and y₂ = 5/(32z^(5/2)). -/
theorem wkb_third_order_term_satisfies_recursion (z : ℝ) (hz : 0 < z) :
    2 * (-√z) * ((-15) / (64 * z ^ 4)) = (-deriv (fun z ↦ 5 / (32 * (√z) ^ 5)) z) - 2 * ((-1) / (4 * z)) * (5 / (32 * (√z) ^ 5)) := by
  have hder : HasDerivAt (fun z ↦ 5 / (32 * (√z) ^ 5)) _ z :=
    (hasDerivAt_const _ 5).fun_div ((((hasDerivAt_id' _).sqrt (by positivity)).fun_pow 5).const_mul 32) (by positivity)
  rw [hder.deriv]
  grind

/-- For z > 0, the truncated exponent of the decaying WKB wave, −(2/3)z^(3/2) − (ln z)/4 − 5/(48z^(3/2)) + 5/(64z³), has the derivative y₀ + y₁ + y₂ + y₃ with respect to z. -/
theorem deriv_wkb_exponent_eq_sum_of_first_four_terms (z : ℝ) (hz : 0 < z) :
    deriv (fun z ↦ (-2) * (√z) ^ 3 / 3 - log z / 4 - 5 / (48 * (√z) ^ 3) + 5 / (64 * z ^ 3)) z = (-√z) - 1 / (4 * z) + 5 / (32 * (√z) ^ 5) - 15 / (64 * z ^ 4) := by
  have hder : HasDerivAt (fun z ↦ (-2) * (√z) ^ 3 / 3 - log z / 4 - 5 / (48 * (√z) ^ 3) + 5 / (64 * z ^ 3)) _ z :=
    (((((((hasDerivAt_id' _).sqrt (by positivity)).fun_pow 3).const_mul (-2)).div_const 3).fun_sub (((hasDerivAt_id' _).log (by positivity)).div_const 4)).fun_sub ((hasDerivAt_const _ 5).fun_div ((((hasDerivAt_id' _).sqrt (by positivity)).fun_pow 3).const_mul 48) (by positivity))).fun_add ((hasDerivAt_const _ 5).fun_div (((hasDerivAt_id' _).fun_pow 3).const_mul 64) (by positivity))
  rw [hder.deriv]
  field_simp
  ring

/-- For s > 0 and k = √s + q, the phase k³/3 − sk of the Airy integrand equals −(2/3)s^(3/2) + √s·q² + q³/3, with no term linear in q. -/
theorem airy_phase_expanded_about_saddle (s q : ℝ) (hs : 0 < s) :
    (√s + q) ^ 3 / 3 - s * (√s + q) = (-2) * (√s) ^ 3 / 3 + √s * q ^ 2 + q ^ 3 / 3 := by
  grind

end TheTriangularWellWkbTermsAnd
